import Mathlib

/-!
# Viscous growth stress in the oxide around a silicon cylinder

A rigid silicon cylinder of radius a oxidises inside an oxide shell of outer radius b. The silicon surface recedes at speed v, each unit volume consumed giving oxide volume g. The oxide is an incompressible Newtonian liquid of shear viscosity n in radial plane-strain flow; inertia, body forces and surface tension are neglected. Stresses are relative to ambient pressure, tension positive.

At radius r the oxide velocity is u = (g − 1)va/r, with radial strain rate err = du/dr and hoop strain rate ett = u/r. The uniform stress sm = 2n(g − 1)va/b² is minus the pressure and equals the axial stress. The radial and hoop stresses are srr = sm + 2n·err and stt = sm + 2n·ett. The closed form for the radial stress at the core is score = −2n(g − 1)(v/a)(1 − a²/b²). The theorems take these expressions as given.
-/

open Real

namespace ViscousGrowthStressInTheOxide

/-- For the oxide velocity u = (g − 1)va/r, the radial strain rate du/dr and the hoop strain rate u/r add to zero, as incompressibility in plane strain requires. -/
theorem radial_and_hoop_strain_rates_sum_to_zero (r a g v err u ett : ℝ) (hr : 0 < r) (ha : 0 < a) (hg : 0 < g) (hv : 0 < v)
    (eerr : err = deriv (fun r ↦ (g - 1) * v * a / r) r) (eu : u = (g - 1) * v * a / r)
    (eett : ett = u / r) :
    err + ett = 0 := by
  subst eett eu eerr
  have hder : HasDerivAt (fun r ↦ (g - 1) * v * a / r) _ r :=
    (hasDerivAt_const _ ((g - 1) * v * a)).fun_div (hasDerivAt_id' _) (by positivity)
  rw [hder.deriv]
  ring

/-- At any radius r, the mean of the radial, hoop and axial stresses equals the axial stress sm = 2n(g − 1)va/b², which does not depend on r. -/
theorem mean_stress_equals_axial_stress (r a b n g v sm err srr u ett stt : ℝ) (hr : 0 < r) (ha : 0 < a) (hb : 0 < b)
    (hn : 0 < n) (hg : 0 < g) (hv : 0 < v) (esm : sm = 2 * n * (g - 1) * v * a / b ^ 2)
    (eerr : err = deriv (fun r ↦ (g - 1) * v * a / r) r) (esrr : srr = sm + 2 * n * err)
    (eu : u = (g - 1) * v * a / r) (eett : ett = u / r) (estt : stt = sm + 2 * n * ett) :
    (srr + stt + sm) / 3 = sm := by
  subst estt eett eu esrr eerr esm
  have hder : HasDerivAt (fun r ↦ (g - 1) * v * a / r) _ r :=
    (hasDerivAt_const _ ((g - 1) * v * a)).fun_div (hasDerivAt_id' _) (by positivity)
  rw [hder.deriv]
  ring

/-- At the outer surface r = b, the uniform stress 2n(g − 1)va/b² and the viscous stress 2n·du/dr add to a radial stress of zero. -/
theorem radial_stress_vanishes_at_outer_surface (a b n g v : ℝ) (ha : 0 < a) (hb : 0 < b) (hn : 0 < n) (hg : 0 < g) (hv : 0 < v) :
    2 * n * (g - 1) * v * a / b ^ 2 + 2 * n * deriv (fun r ↦ (g - 1) * v * a / r) b = 0 := by
  have hder : HasDerivAt (fun r ↦ (g - 1) * v * a / r) _ b :=
    (hasDerivAt_const _ ((g - 1) * v * a)).fun_div (hasDerivAt_id' _) (by positivity)
  rw [hder.deriv]
  ring

/-- At the silicon surface r = a, the uniform stress 2n(g − 1)va/b² and the viscous stress 2n·du/dr add to the radial stress −2n(g − 1)(v/a)(1 − a²/b²). -/
theorem radial_stress_at_core (a b n g v score : ℝ) (ha : 0 < a) (hb : 0 < b) (hn : 0 < n) (hg : 0 < g) (hv : 0 < v)
    (escore : score = (-2) * n * (g - 1) * (v / a) * (1 - a ^ 2 / b ^ 2)) :
    2 * n * (g - 1) * v * a / b ^ 2 + 2 * n * deriv (fun r ↦ (g - 1) * v * a / r) a = score := by
  subst escore
  have hder : HasDerivAt (fun r ↦ (g - 1) * v * a / r) _ a :=
    (hasDerivAt_const _ ((g - 1) * v * a)).fun_div (hasDerivAt_id' _) (by positivity)
  rw [hder.deriv]
  field_simp
  ring

/-- When the mean stress sm is nonzero, the ratio of the radial compression at the core, −score, to the mean stress is b²/a² − 1. -/
theorem ratio_of_core_compression_to_mean_stress (a b n g v score sm : ℝ) (ha : 0 < a) (hb : 0 < b) (hn : 0 < n) (hg : 0 < g) (hv : 0 < v)
    (hne : sm ≠ 0) (escore : score = (-2) * n * (g - 1) * (v / a) * (1 - a ^ 2 / b ^ 2))
    (esm : sm = 2 * n * (g - 1) * v * a / b ^ 2) :
    (-score) / sm = b ^ 2 / a ^ 2 - 1 := by
  subst esm escore
  grind

end ViscousGrowthStressInTheOxide
